import Mathlib

/-!
# Forbidden lines of a model oxygen atom: emission prefactor and fine-structure interval

A model oxygen atom (2p⁴, no configuration mixing) emits single photons from its ¹S₀ level into free space, in first-order perturbation theory.

In the first theorem, om is the photon's angular frequency ω, ee the vacuum permittivity ε₀, hb the reduced Planck constant ħ, cc the speed of light c, and Vq the quantisation volume V. A mode has squared vacuum field amplitude ħω/(2ε₀V), and there are Vω²/(8π³ħc³) modes per unit energy, solid angle and polarisation.

In the second theorem, t is the spin–orbit energy ζ, and om is an energy: the photon energy of the ultraviolet line ¹S₀ → ³P₁ minus that of the green line ¹S₀ → ¹D₂. With spin–orbit mixing of ³P₂ and ¹D₂, the ³P₁ level lies t + t²/(2(om + t)) above ³P₂; this expression is taken as given. All quantities are positive.
-/

open Real

namespace ForbiddenLinesOfAModelOxygen

/-- The golden-rule factor 2π/ħ times the squared vacuum field amplitude times the mode density equals ω³/(8π²ε₀ħc³). The quantisation volume cancels. -/
theorem golden_rule_emission_prefactor (om ee hb cc Vq : ℝ) (hom : 0 < om) (hee : 0 < ee) (hhb : 0 < hb) (hcc : 0 < cc)
    (hVq : 0 < Vq) :
    2 * π / hb * (hb * om / (2 * ee * Vq)) * Vq * om ^ 2 / (8 * π ^ 3 * hb * cc ^ 3) = om ^ 3 / (8 * π ^ 2 * ee * hb * cc ^ 3) := by
  field_simp

/-- At fixed photon energy difference om between the ultraviolet and green lines, the derivative of the ³P₁–³P₂ interval t + t²/(2(om + t)) with respect to the spin–orbit energy t is 1 + t(2·om + t)/(2(om + t)²). -/
theorem fine_structure_interval_deriv_spin_orbit_energy (om t : ℝ) (hom : 0 < om) (ht : 0 < t) :
    deriv (fun t ↦ t + t ^ 2 / (2 * (om + t))) t = 1 + t * (2 * om + t) / (2 * (om + t) ^ 2) := by
  have hder : HasDerivAt (fun t ↦ t + t ^ 2 / (2 * (om + t))) _ t :=
    (hasDerivAt_id' _).fun_add (((hasDerivAt_id' _).fun_pow 2).fun_div (((hasDerivAt_id' _).const_add om).const_mul 2) (by positivity))
  rw [hder.deriv]
  field_simp
  ring

end ForbiddenLinesOfAModelOxygen
